import Mathlib

/-!
# Ladder coefficients in the time reversal of angular momentum states

An angular momentum multiplet consists of the states |j,m⟩ with m = j, j − 1, …, −j. In the Condon–Shortley convention, J₊|j,m⟩ = ħc₊(j,m)|j,m+1⟩ and J₋|j,m⟩ = ħc₋(j,m)|j,m−1⟩, with c₊(j,m) = √[j(j+1) − m(m+1)] and c₋(j,m) = √[j(j+1) − m(m−1)]. These coefficients enter the derivation of the phase with which time reversal carries |j,m⟩ into |j,−m⟩, and the equations for rotating the top state |j,j⟩ about the y axis. The theorems are algebraic identities for the expressions under the roots. The symbol jj is the angular momentum quantum number j, mm is the projection quantum number m, and kk is the number k of steps by which |j,j−k⟩ lies below the top state. All three are taken as positive real numbers.
-/

open Real

namespace LadderCoefficientsInTheTimeReversal

/-- For positive j and m, the expression under the root of the lowering coefficient c₋(j,−m) equals that of the raising coefficient c₊(j,m). -/
theorem lowering_radicand_at_neg_m_eq_raising_radicand_at_m (jj mm : ℝ) (hjj : 0 < jj) (hmm : 0 < mm) :
    jj * (jj + 1) - (-mm) * ((-mm) - 1) = jj * (jj + 1) - mm * (mm + 1) := by
  ring

/-- For positive j and k, the expression under the root of the raising coefficient c₊(j,j−k) equals k(2j − k + 1). -/
theorem raising_radicand_k_steps_below_top_state (jj kk : ℝ) (hjj : 0 < jj) (hkk : 0 < kk) :
    jj * (jj + 1) - (jj - kk) * (jj - kk + 1) = kk * (2 * jj - kk + 1) := by
  ring

end LadderCoefficientsInTheTimeReversal
